import Mathlib

/-!
# Thermal interface tester with two readings and an uncertain bar resistivity

Steady one-dimensional heat flux qs crosses a specimen (unit-area thermal resistance Rs, contacts included) between identical bars of constant thermal resistivity ro. Paired sensors at distance x from each bar's face read the temperature difference qs·(Rs+2·ro·x) plus noise; fa is the noise-free reading at xa. Readings ya, yb belong to distances xa, xb, with spacing dd and mean xm.

The resistivity is fixed at a measured value rh with standard deviation sr; each reading's noise has standard deviation sg. Errors are zero-mean and uncorrelated.

Each reading y gives a resistance estimate y/qs−2·rh·x. Their plain mean has variance Vn+Vc, with noise part Vn=sg²/(2·qs²) and bar part Vc=4·xm²·sr². Weights ½+t (at xa) and ½−t (at xb) give variance (sg²/qs²)(½+2t²)+4·sr²·(xm−t·dd)². Define et=2·qs²·dd²·sr²/sg² and the weight offset topt=(xm/dd)·et/(1+et).

With unknown flux, R2 and q2 estimate resistance and flux. The scale factor is lam.
-/

open Real

namespace ThermalInterfaceTesterWithTwoReadings

/-- At the weight offset t = topt, the expression for the variance of the weighted resistance estimate equals Vn + Vc/(1 + et). -/
theorem weighted_estimate_variance_at_topt (qs xa dd sg sr xb xm Vc Vn et topt : ℝ) (hqs : 0 < qs) (hxa : 0 < xa) (hdd : 0 < dd)
    (hsg : 0 < sg) (hsr : 0 < sr) (exb : xb = xa + dd) (exm : xm = (xa + xb) / 2)
    (eVc : Vc = 4 * xm ^ 2 * sr ^ 2) (eVn : Vn = sg ^ 2 / (2 * qs ^ 2))
    (eet : et = 2 * qs ^ 2 * dd ^ 2 * sr ^ 2 / sg ^ 2)
    (etopt : topt = xm / dd * et / (1 + et)) :
    sg ^ 2 / qs ^ 2 * (1 / 2 + 2 * topt ^ 2) + 4 * sr ^ 2 * ((xa + (xa + dd)) / 2 - topt * dd) ^ 2 = Vn + Vc / (1 + et) := by
  subst etopt eet eVn eVc exm exb
  field_simp
  ring

/-- For distinct readings, the model with resistivity rh, resistance R2 = 2·rh·(xb·ya − xa·yb)/(yb − ya) and flux q2 = (yb − ya)/(2·rh·dd) gives exactly the reading ya at distance xa. -/
theorem fitted_resistance_and_flux_reproduce_first_reading (xa dd ya yb rh xb R2 q2 : ℝ) (hxa : 0 < xa) (hdd : 0 < dd) (hya : 0 < ya) (hyb : 0 < yb)
    (hrh : 0 < rh) (hne : yb - ya ≠ 0) (exb : xb = xa + dd)
    (eR2 : R2 = 2 * rh * (xb * ya - xa * yb) / (yb - ya))
    (eq2 : q2 = (yb - ya) / (2 * rh * dd)) :
    q2 * (R2 + 2 * rh * xa) = ya := by
  subst eq2 eR2 exb
  field_simp
  ring

/-- For distinct readings, the model with resistivity rh and the same estimates R2 and q2 gives exactly the reading yb at distance xb. -/
theorem fitted_resistance_and_flux_reproduce_second_reading (xa dd ya yb rh xb R2 q2 : ℝ) (hxa : 0 < xa) (hdd : 0 < dd) (hya : 0 < ya) (hyb : 0 < yb)
    (hrh : 0 < rh) (hne : yb - ya ≠ 0) (exb : xb = xa + dd)
    (eR2 : R2 = 2 * rh * (xb * ya - xa * yb) / (yb - ya))
    (eq2 : q2 = (yb - ya) / (2 * rh * dd)) :
    q2 * (R2 + 2 * rh * xb) = yb := by
  subst eq2 eR2 exb
  field_simp
  ring

/-- The noise-free reading at distance xa is unchanged when the specimen resistance and the bar resistivity are both multiplied by lam > 0 and the heat flux is divided by lam. -/
theorem noise_free_reading_invariant_under_rescaling (qs xa ro Rs lam fa : ℝ) (hqs : 0 < qs) (hxa : 0 < xa) (hro : 0 < ro) (hRs : 0 < Rs)
    (hlam : 0 < lam) (efa : fa = qs * (Rs + 2 * ro * xa)) :
    qs / lam * (lam * Rs + 2 * lam * ro * xa) = fa := by
  subst efa
  field_simp

end ThermalInterfaceTesterWithTwoReadings
